import Mathlib

/-!
# Logarithmic coefficients of the one-loop self-energy at order α(Zα)⁶

An electron of mass m is bound to an infinitely heavy point nucleus of charge Ze, with Zα ≪ 1 and L = ln[(Zα)⁻²]. The logarithmic one-loop self-energy at order α(Zα)⁶ is (α/π)(Zα)⁶(mc²/n³)(A₆₂L² + A₆₁L), with coefficients taken as known. For S states, A₆₂ = −1. For l ≥ 1, A₆₂ = 0 and A₆₁ contains the term 32[3n² − l(l+1)]/(3n²Dₗ), where Dₗ = (2l−1)(2l)(2l+1)(2l+2)(2l+3). For P states (l = 1, D₁ = 120), A₆₁ additionally contains (1 − 1/n²)(2/15 + 1/3) for total angular momentum j = 1/2, or (1 − 1/n²)(2/15) for j = 3/2.

In the theorems, A is an S state's coefficient A₆₁, g is a constant added to L, w = L + g is the shifted logarithm, n is the principal quantum number and l the orbital one. All are treated as positive reals.
-/

open Real

namespace LogarithmicCoefficientsOfTheOneLoop

/-- Written in the shifted logarithm w = L + g, the S-state bracket −L² + A·L equals −w² + (A + 2g)w − g(A + g). The single-logarithm coefficient becomes A + 2g, and a non-logarithmic term −g(A + g) appears. -/
theorem s_state_bracket_in_shifted_logarithm (A g w : ℝ) (hA : 0 < A) (hg : 0 < g) (hw : 0 < w) :
    (-(w - g) ^ 2) + A * (w - g) = (-w ^ 2) + (A + 2 * g) * w - g * (A + g) := by
  ring

/-- For P states with j = 1/2, the two contributions to the single-logarithm coefficient A₆₁ sum to 11/15 − 29/(45n²). -/
theorem single_log_coefficient_p_one_half (n : ℝ) (hn : 0 < n) :
    (1 - 1 / n ^ 2) * (2 / 15 + 1 / 3) + 32 * (3 * n ^ 2 - 2) / (3 * n ^ 2 * 120) = 11 / 15 - 29 / (45 * n ^ 2) := by
  field_simp
  ring

/-- For P states with j = 3/2, the two contributions to the single-logarithm coefficient A₆₁ sum to 2/5 − 14/(45n²). -/
theorem single_log_coefficient_p_three_halves (n : ℝ) (hn : 0 < n) :
    (1 - 1 / n ^ 2) * 2 / 15 + 32 * (3 * n ^ 2 - 2) / (3 * n ^ 2 * 120) = 2 / 5 - 14 / (45 * n ^ 2) := by
  field_simp
  ring

/-- With λ = l + 1/2, the product Dₗ = (2l−1)(2l)(2l+1)(2l+2)(2l+3) equals 32λ⁵(1 − 1/(4λ²))(1 − 1/λ²). -/
theorem denominator_product_in_l_plus_half (l : ℝ) (hl : 0 < l) :
    (2 * l - 1) * 2 * l * (2 * l + 1) * (2 * l + 2) * (2 * l + 3) = 32 * (l + 1 / 2) ^ 5 * (1 - 1 / (4 * (l + 1 / 2) ^ 2)) * (1 - 1 / (l + 1 / 2) ^ 2) := by
  field_simp
  ring

end LogarithmicCoefficientsOfTheOneLoop
